import Mathlib

/-!
# Error propagation for the charge and the backward Compton amplitude

In lowest-order quantum electrodynamics (ħ = c = 1), the squared charge e² is inferred from off-shell values: two of the electron propagator, one of the photon propagator and one of the Compton four-point function. Their relative errors r₁, r₂, r_h and y are independent, each with standard deviation r₀. To first order, δ ln e² = y − r_h + cc·r₂ − (1 + cc)·r₁, where cc is a real sensitivity coefficient. Then Rf = √(2 + cc² + (1 + cc)²) is the relative standard error of e² in units of r₀.

For backward scattering in the centre-of-mass frame, with both photons linearly polarised along the same axis, the amplitude is M = −2e²·e0/mas. Here mas is the electron mass, ka the magnitude of each particle's momentum, and e0 = √(mas² + ka²) the on-shell electron energy. The function log is the natural logarithm.
-/

open Real

namespace ErrorPropagationForTheChargeAnd

/-- The square of the relative standard error of e², in units of r₀², equals 5/2 + 2(cc + 1/2)². -/
theorem charge_error_squared_completed_square (cc Rf : ℝ) (eRf : Rf = √(2 + cc ^ 2 + (1 + cc) ^ 2)) :
    Rf ^ 2 = 5 / 2 + 2 * (cc + 1 / 2) ^ 2 := by
  subst eRf
  rw [Real.sq_sqrt (by positivity)]
  ring

/-- For positive electron mass and fixed positive momentum, the logarithmic derivative of the amplitude's factor e0/mas with respect to the mass is mas · ∂ ln(e0/mas)/∂mas = −ka²/e0². -/
theorem log_derivative_of_energy_over_mass (mas ka e0 : ℝ) (hmas : 0 < mas) (hka : 0 < ka) (ee0 : e0 = √(mas ^ 2 + ka ^ 2)) :
    mas * deriv (fun mas ↦ log (√(mas ^ 2 + ka ^ 2) / mas)) mas = (-ka ^ 2) / e0 ^ 2 := by
  subst ee0
  have hder : HasDerivAt (fun mas ↦ log (√(mas ^ 2 + ka ^ 2) / mas)) _ mas :=
    (((((hasDerivAt_id' _).fun_pow 2).add_const (ka ^ 2)).sqrt (by positivity)).fun_div (hasDerivAt_id' _) (by positivity)).log (by positivity)
  rw [hder.deriv]
  field_simp
  rw [Real.sq_sqrt (by positivity)]
  ring

end ErrorPropagationForTheChargeAnd
